import Mathlib

/-!
# Elastic softening by a three-well Jahn–Teller centre with tunnelling

A cubic crystal with elastic constants c11 and c12 contains independent three-well Jahn–Teller centres of density N in thermal equilibrium. A transverse wave along [110] with displacement gradient ep produces strains e_xx = −e_yy = ep/2. It shifts the well energies by −b·ep/2, +b·ep/2 and 0, where b is the deformation potential. A strain-independent tunnelling matrix element G > 0 couples the wells, placing a doublet 3G below a singlet at zero strain. Let th = kT be the thermal energy and y = 3G/th.

The static decrease of the shear modulus c′ = (c11 − c12)/2 is taken as given: the Curie softening N·b²/(6·th) times the tunnelling factor gy = (1 + 2(1 − exp(−y))/y)/(2 + exp(−y)). At low temperature, neglecting exp(−y), this factor becomes 1/2 + th/(3G).
-/

open Real

namespace ElasticSofteningByAThreeWell

/-- For the strains e_xx = ep/2 and e_yy = −ep/2, the elastic energy density of the cubic host equals c′·ep²/2, with c′ = (c11 − c12)/2. -/
theorem shear_wave_elastic_energy (c11 c12 ep : ℝ) (hc11 : 0 < c11) (hc12 : 0 < c12) :
    c11 * ((ep / 2) ^ 2 + ((-ep) / 2) ^ 2) / 2 + c12 * (ep / 2) * ((-ep) / 2) = (c11 - c12) / 2 * ep ^ 2 / 2 := by
  ring

/-- For y > 0, the deviation of the tunnelling factor gy from 1/2, multiplied by y, equals (4 − (4 + y)·exp(−y))/(4 + 2·exp(−y)). -/
theorem tunnelling_factor_deviation_from_half (y gy : ℝ) (hy : 0 < y) (egy : gy = (1 + 2 * (1 - exp (-y)) / y) / (2 + exp (-y))) :
    y * (gy - 1 / 2) = (4 - (4 + y) * exp (-y)) / (4 + 2 * exp (-y)) := by
  subst egy
  field_simp
  ring

/-- The Curie softening per centre, b²/(6·th), multiplied by the low-temperature form 1/2 + th/(3G) of the tunnelling factor, equals the halved Curie term b²/(12·th) plus the temperature-independent Van Vleck term b²/(18G). -/
theorem low_temperature_form_eq_half_curie_plus_van_vleck (b th G : ℝ) (hb : 0 < b) (hth : 0 < th) (hG : 0 < G) :
    b ^ 2 / (6 * th) * (1 / 2 + th / (3 * G)) = b ^ 2 / (12 * th) + b ^ 2 / (18 * G) := by
  field_simp
  ring

end ElasticSofteningByAThreeWell
